import Mathlib

/-!
# Local Green function of the Hubbard model on the Bethe lattice in the alloy analogy

The Hubbard model (repulsion U, filling per spin ps) is treated in dynamical mean-field theory on the Bethe lattice of half-bandwidth D. At energy E, g is D/2 times the local Green function, with gx = Re g, gy = −Im g and rs = |g|². The conductivity involves the sum over ν ≥ 1 of (Im[(g² − 1)g^(ν−1)])², which splits into two geometric series.

The alloy analogy assumes the opposite spin is frozen: g = (1 − ps)/w + ps/(w − us), where us = 2U/D and w = 2E/D − g. Within a band the solution is parametrised by q = ps/|w − us|², with xis = Re w and y2s = (Im w)² = gy². Then g = w* − us·q and E/D = (2·xis − us·q)/2; dEs is d(E/D)/dq. The expressions for xis and y2s in terms of q are taken as given.
-/

open Real

namespace LocalGreenFunctionOfTheHubbard

/-- For gx, gy > 0 and rs ≠ 1, the expression ½[|1 − g²|²/(1 − rs) − Re(1 − g²)], written out in gx and gy, equals gy²(1 + rs)/(1 − rs). -/
theorem conductivity_geometric_series_value_simplifies (gx gy rs : ℝ) (hgx : 0 < gx) (hgy : 0 < gy) (hne : 1 - rs ≠ 0)
    (ers : rs = gx ^ 2 + gy ^ 2) :
    (((1 - gx ^ 2 + gy ^ 2) ^ 2 + 4 * gx ^ 2 * gy ^ 2) / (1 - rs) - (1 - gx ^ 2 + gy ^ 2)) / 2 = gy ^ 2 * (1 + rs) / (1 - rs) := by
  subst ers
  field_simp
  ring

/-- With xis = [us² + (1 − ps)/(1 − q) − ps/q]/(2·us) and y2s = (1 − ps)/(1 − q) − xis², the quantity (xis − us)² + y2s, which within a band is |w − us|², equals ps/q. -/
theorem parametric_solution_sq_distance_to_upper_level (us q ps xis y2s : ℝ) (hus : 0 < us) (hq : 0 < q) (hps : 0 < ps) (hne : 1 - q ≠ 0)
    (exis : xis = (us ^ 2 + (1 - ps) / (1 - q) - ps / q) / (2 * us))
    (ey2s : y2s = (1 - ps) / (1 - q) - xis ^ 2) :
    (xis - us) ^ 2 + y2s = ps / q := by
  subst ey2s exis
  field_simp
  ring

/-- For the parametric expressions of xis and y2s, the quantity 1 − [(xis − us·q)² + y2s], which within a band is 1 − |g|², equals us²·q(1 − q). -/
theorem parametric_solution_one_sub_green_modulus_sq (us q ps xis y2s : ℝ) (hus : 0 < us) (hq : 0 < q) (hps : 0 < ps) (hne : 1 - q ≠ 0)
    (exis : xis = (us ^ 2 + (1 - ps) / (1 - q) - ps / q) / (2 * us))
    (ey2s : y2s = (1 - ps) / (1 - q) - xis ^ 2) :
    1 - ((xis - us * q) ^ 2 + y2s) = us ^ 2 * q * (1 - q) := by
  subst ey2s exis
  field_simp
  ring

/-- With the parametric expression for xis inserted, the derivative of E/D = (2·xis − us·q)/2 with respect to q, at fixed us and ps, is [(1 − ps)/(1 − q)² + ps/q² − us²]/(2·us). -/
theorem deriv_energy_wrt_band_parameter (us q ps dEs : ℝ) (hus : 0 < us) (hq : 0 < q) (hps : 0 < ps) (hne : (1 - q) ^ 2 ≠ 0)
    (hne1 : 1 - q ≠ 0)
    (edEs : dEs = ((1 - ps) / (1 - q) ^ 2 + ps / q ^ 2 - us ^ 2) / (2 * us)) :
    deriv (fun q ↦ (2 * ((us ^ 2 + (1 - ps) / (1 - q) - ps / q) / (2 * us)) - us * q) / 2) q = dEs := by
  subst edEs
  have hder : HasDerivAt (fun q ↦ (2 * ((us ^ 2 + (1 - ps) / (1 - q) - ps / q) / (2 * us)) - us * q) / 2) _ q :=
    (((((((hasDerivAt_const _ (1 - ps)).fun_div ((hasDerivAt_id' _).const_sub 1) hne1).const_add (us ^ 2)).fun_sub ((hasDerivAt_const _ ps).fun_div (hasDerivAt_id' _) (by positivity))).div_const (2 * us)).const_mul 2).fun_sub ((hasDerivAt_id' _).const_mul us)).div_const 2
  rw [hder.deriv]
  field_simp
  ring

end LocalGreenFunctionOfTheHubbard
